import Mathlib

/-!
# Adiabatic exponents of an ideal gas mixed with thermal radiation

A classical ideal gas of fixed composition and constant heat capacity shares volume Vs and temperature Ts with thermal radiation; pressures, energies and entropies add. Nk is particle number times Boltzmann's constant, As the radiation constant, Frad = −As·Vs·Ts⁴/3 the radiation's free energy. gam = 1+u is the heat capacity ratio γ of the gas alone. The mixture has pressure Ps, energy U = Nk·Ts/u + As·Vs·Ts⁴ and, up to a constant, entropy S = Nk·(ln(Ts)/u + ln(Vs) + 4·ys). Here ys is radiation pressure over gas pressure; bs and b denote the gas fraction β of the pressure. G1, G2, G3 are the adiabatic exponents: Γ₁ = −∂ln(Ps)/∂ln(Vs), Γ₂/(Γ₂−1) = ∂ln(Ps)/∂ln(Ts), Γ₃−1 = −∂ln(Ts)/∂ln(Vs), all at constant S. Their expressions in β and γ, with denominators Dd and Ee, enter as hypotheses.
-/

open Real

namespace AdiabaticExponentsOfAnIdealGas

/-- The radiation pressure, minus the volume derivative of the radiation's free energy at fixed temperature, is As·Ts⁴/3. -/
theorem radiation_pressure_from_free_energy (Ts Vs As : ℝ) (hTs : 0 < Ts) (hVs : 0 < Vs) (hAs : 0 < As) :
    -deriv (fun Vs ↦ (-As) * Vs * Ts ^ 4 / 3) Vs = As * Ts ^ 4 / 3 := by
  have hder : HasDerivAt (fun Vs ↦ (-As) * Vs * Ts ^ 4 / 3) _ Vs :=
    (((hasDerivAt_id' _).const_mul (-As)).mul_const (Ts ^ 4)).div_const 3
  rw [hder.deriv]
  ring

/-- The radiation entropy, minus the temperature derivative of the radiation's free energy at fixed volume, is 4·As·Vs·Ts³/3. -/
theorem radiation_entropy_from_free_energy (Ts Vs As : ℝ) (hTs : 0 < Ts) (hVs : 0 < Vs) (hAs : 0 < As) :
    -deriv (fun Ts ↦ (-As) * Vs * Ts ^ 4 / 3) Ts = 4 * As * Vs * Ts ^ 3 / 3 := by
  have hder : HasDerivAt (fun Ts ↦ (-As) * Vs * Ts ^ 4 / 3) _ Ts :=
    (((hasDerivAt_id' _).fun_pow 4).const_mul ((-As) * Vs)).div_const 3
  rw [hder.deriv]
  ring

/-- The radiation energy Frad − Ts·∂Frad/∂Ts, with the derivative taken at fixed volume, is As·Vs·Ts⁴. -/
theorem radiation_energy_from_free_energy (Ts Vs As Frad : ℝ) (hTs : 0 < Ts) (hVs : 0 < Vs) (hAs : 0 < As)
    (eFrad : Frad = (-As) * Vs * Ts ^ 4 / 3) :
    Frad - Ts * deriv (fun Ts ↦ (-As) * Vs * Ts ^ 4 / 3) Ts = As * Vs * Ts ^ 4 := by
  subst eFrad
  have hder : HasDerivAt (fun Ts ↦ (-As) * Vs * Ts ^ 4 / 3) _ Ts :=
    (((hasDerivAt_id' _).fun_pow 4).const_mul ((-As) * Vs)).div_const 3
  rw [hder.deriv]
  ring

/-- The ratio of radiation pressure to gas pressure equals (1 − β)/β. -/
theorem pressure_ratio_from_gas_fraction (Ts Vs Nk As Ps bs ys : ℝ) (hTs : 0 < Ts) (hVs : 0 < Vs) (hNk : 0 < Nk) (hAs : 0 < As)
    (ePs : Ps = Nk * Ts / Vs + As * Ts ^ 4 / 3) (ebs : bs = Nk * Ts / (Vs * Ps))
    (eys : ys = As * Vs * Ts ^ 3 / (3 * Nk)) :
    ys = (1 - bs) / bs := by
  subst eys ebs ePs
  field_simp
  ring

/-- At fixed volume, the logarithmic derivative of the total pressure with respect to temperature is 4 − 3β. -/
theorem log_derivative_of_pressure_in_temperature (Ts Vs Nk As Ps bs : ℝ) (hTs : 0 < Ts) (hVs : 0 < Vs) (hNk : 0 < Nk) (hAs : 0 < As)
    (ePs : Ps = Nk * Ts / Vs + As * Ts ^ 4 / 3) (ebs : bs = Nk * Ts / (Vs * Ps)) :
    Ts * deriv (fun Ts ↦ Nk * Ts / Vs + As * Ts ^ 4 / 3) Ts / Ps = 4 - 3 * bs := by
  subst ebs ePs
  have hder : HasDerivAt (fun Ts ↦ Nk * Ts / Vs + As * Ts ^ 4 / 3) _ Ts :=
    (((hasDerivAt_id' _).const_mul Nk).div_const Vs).fun_add ((((hasDerivAt_id' _).fun_pow 4).const_mul As).div_const 3)
  rw [hder.deriv]
  field_simp
  ring

/-- At fixed temperature, the logarithmic derivative of the total pressure with respect to volume is −β. -/
theorem log_derivative_of_pressure_in_volume (Ts Vs Nk As Ps bs : ℝ) (hTs : 0 < Ts) (hVs : 0 < Vs) (hNk : 0 < Nk) (hAs : 0 < As)
    (ePs : Ps = Nk * Ts / Vs + As * Ts ^ 4 / 3) (ebs : bs = Nk * Ts / (Vs * Ps)) :
    Vs * deriv (fun Vs ↦ Nk * Ts / Vs + As * Ts ^ 4 / 3) Vs / Ps = -bs := by
  subst ebs ePs
  have hder : HasDerivAt (fun Vs ↦ Nk * Ts / Vs + As * Ts ^ 4 / 3) _ Vs :=
    ((hasDerivAt_const _ (Nk * Ts)).fun_div (hasDerivAt_id' _) (by positivity)).add_const (As * Ts ^ 4 / 3)
  rw [hder.deriv]
  field_simp
  ring

/-- At fixed temperature, the energy of the mixture satisfies Vs·∂U/∂Vs = 3(1 − β)·Ps·Vs. -/
theorem volume_derivative_of_energy (Ts Vs Nk As u Ps bs : ℝ) (hTs : 0 < Ts) (hVs : 0 < Vs) (hNk : 0 < Nk) (hAs : 0 < As)
    (hu : 0 < u) (hne : 1 + u - 1 ≠ 0) (ePs : Ps = Nk * Ts / Vs + As * Ts ^ 4 / 3)
    (ebs : bs = Nk * Ts / (Vs * Ps)) :
    Vs * deriv (fun Vs ↦ Nk * Ts / (1 + u - 1) + As * Vs * Ts ^ 4) Vs = 3 * (1 - bs) * Ps * Vs := by
  subst ebs ePs
  have hder : HasDerivAt (fun Vs ↦ Nk * Ts / (1 + u - 1) + As * Vs * Ts ^ 4) _ Vs :=
    (((hasDerivAt_id' _).const_mul As).mul_const (Ts ^ 4)).const_add (Nk * Ts / (1 + u - 1))
  rw [hder.deriv]
  field_simp
  ring

/-- The entropy, energy and pressure of the mixture satisfy Ts·∂S/∂Vs = ∂U/∂Vs + Ps, with both derivatives taken at fixed temperature. -/
theorem isothermal_entropy_energy_pressure_relation (Ts Vs Nk As u Ps : ℝ) (hTs : 0 < Ts) (hVs : 0 < Vs) (hNk : 0 < Nk) (hAs : 0 < As)
    (hu : 0 < u) (hne : 1 + u - 1 ≠ 0) (ePs : Ps = Nk * Ts / Vs + As * Ts ^ 4 / 3) :
    Ts * deriv (fun Vs ↦ Nk * (log Ts / (1 + u - 1) + log Vs + 4 * (As * Vs * Ts ^ 3 / (3 * Nk)))) Vs = deriv (fun Vs ↦ Nk * Ts / (1 + u - 1) + As * Vs * Ts ^ 4) Vs + Ps := by
  subst ePs
  have hder1 : HasDerivAt (fun Vs ↦ Nk * (log Ts / (1 + u - 1) + log Vs + 4 * (As * Vs * Ts ^ 3 / (3 * Nk)))) _ Vs :=
    ((((hasDerivAt_id' _).log (by positivity)).const_add (log Ts / (1 + u - 1))).fun_add (((((hasDerivAt_id' _).const_mul As).mul_const (Ts ^ 3)).div_const (3 * Nk)).const_mul 4)).const_mul Nk
  have hder2 : HasDerivAt (fun Vs ↦ Nk * Ts / (1 + u - 1) + As * Vs * Ts ^ 4) _ Vs :=
    (((hasDerivAt_id' _).const_mul As).mul_const (Ts ^ 4)).const_add (Nk * Ts / (1 + u - 1))
  rw [hder1.deriv, hder2.deriv]
  field_simp
  ring

/-- At fixed temperature, the derivative of the mixture's entropy with respect to volume is (4 − 3β)·Ps/Ts. -/
theorem volume_derivative_of_entropy (Ts Vs Nk As u Ps bs : ℝ) (hTs : 0 < Ts) (hVs : 0 < Vs) (hNk : 0 < Nk) (hAs : 0 < As)
    (hu : 0 < u) (hne : 1 + u - 1 ≠ 0) (ePs : Ps = Nk * Ts / Vs + As * Ts ^ 4 / 3)
    (ebs : bs = Nk * Ts / (Vs * Ps)) :
    deriv (fun Vs ↦ Nk * (log Ts / (1 + u - 1) + log Vs + 4 * (As * Vs * Ts ^ 3 / (3 * Nk)))) Vs = (4 - 3 * bs) * Ps / Ts := by
  subst ebs ePs
  have hder : HasDerivAt (fun Vs ↦ Nk * (log Ts / (1 + u - 1) + log Vs + 4 * (As * Vs * Ts ^ 3 / (3 * Nk)))) _ Vs :=
    ((((hasDerivAt_id' _).log (by positivity)).const_add (log Ts / (1 + u - 1))).fun_add (((((hasDerivAt_id' _).const_mul As).mul_const (Ts ^ 3)).div_const (3 * Nk)).const_mul 4)).const_mul Nk
  rw [hder.deriv]
  field_simp
  ring

/-- The expressions Γ₁ = β + (4 − 3β)²(γ − 1)/Dd and Γ₃ = 1 + (γ − 1)(4 − 3β)/Dd, with Dd = β + 12(γ − 1)(1 − β), satisfy Γ₃ − 1 = (Γ₁ − β)/(4 − 3β). -/
theorem gamma3_in_terms_of_gamma1 (u b gam Dd G1 G3 : ℝ) (hu : 0 < u) (hb : 0 < b) (hne : Dd ≠ 0) (hne1 : 4 - 3 * b ≠ 0)
    (egam : gam = 1 + u) (eDd : Dd = b + 12 * (gam - 1) * (1 - b))
    (eG1 : G1 = b + (4 - 3 * b) ^ 2 * (gam - 1) / Dd)
    (eG3 : G3 = 1 + (gam - 1) * (4 - 3 * b) / Dd) :
    G3 - 1 = (G1 - b) / (4 - 3 * b) := by
  subst eG3 eG1 eDd egam
  field_simp
  ring

/-- The combination β·Dd + 3(γ − 1)(1 − β)(4 − 3β) equals Ee = β² + 3(γ − 1)(1 − β)(4 + β), the denominator in the expression for Γ₂. -/
theorem gamma2_denominator_identity (u b gam Dd Ee : ℝ) (hu : 0 < u) (hb : 0 < b) (egam : gam = 1 + u)
    (eDd : Dd = b + 12 * (gam - 1) * (1 - b))
    (eEe : Ee = b ^ 2 + 3 * (gam - 1) * (1 - b) * (4 + b)) :
    b * Dd + 3 * (gam - 1) * (1 - b) * (4 - 3 * b) = Ee := by
  subst eEe eDd egam
  ring

/-- The expression Γ₂ = 1 + (γ − 1)(4 − 3β)/Ee and the expressions for Γ₁ and Γ₃ satisfy Γ₂/(Γ₂ − 1) = Γ₁/(Γ₃ − 1). -/
theorem exponents_satisfy_chain_rule_relation (u b gam Dd G1 Ee G2 G3 : ℝ) (hu : 0 < u) (hb : 0 < b) (hne : Dd ≠ 0) (hne1 : Ee ≠ 0)
    (hne2 : G2 - 1 ≠ 0) (hne3 : G3 - 1 ≠ 0) (egam : gam = 1 + u)
    (eDd : Dd = b + 12 * (gam - 1) * (1 - b))
    (eG1 : G1 = b + (4 - 3 * b) ^ 2 * (gam - 1) / Dd)
    (eEe : Ee = b ^ 2 + 3 * (gam - 1) * (1 - b) * (4 + b))
    (eG2 : G2 = 1 + (gam - 1) * (4 - 3 * b) / Ee)
    (eG3 : G3 = 1 + (gam - 1) * (4 - 3 * b) / Dd) :
    G2 / (G2 - 1) = G1 / (G3 - 1) := by
  subst eG3 eG2 eEe eG1 eDd egam
  grind

end AdiabaticExponentsOfAnIdealGas
